import Mathlib

/-!
# Charge and differential capacitance of a depleted MOS capacitor in series with a parallel-plate stage

A parallel-plate stage (area A, gap g, linear spring constant k, no fringing fields, C₀ = ε₀A/g) with constant parasitic capacitance Cₚ across it is driven quasi-statically through a series MOS capacitor. The connecting node carries no net charge. Here u = x/g is the relative displacement and p = Cₚ/C₀. Force balance gives the series charge Q through Q/Q₀ = √u·(1 + p(1 − u)), where Q₀ = √(2ε₀Akg).

The MOS capacitor has oxide capacitance C_ox, gate area S, acceptor density N and substrate permittivity ε. In the depletion approximation, with zero flat-band voltage and no inversion charge, its differential capacitance C_d obeys C_d/C_ox = 1/(1 + Q/Q∗), where Q∗ = qNεS²/C_ox and q is the elementary charge. With b = Q₀/Q∗, one has Q/Q∗ = b√u·(1 + p(1 − u)). The logarithmic derivatives below enter the condition for stability over the whole gap.
-/

open Real

namespace ChargeAndDifferentialCapacitanceOfA

/-- For positive u and p and nonzero series charge Q, the derivative of ln(Q/Q₀) with respect to the relative displacement u is 1/(2u) − p/(1 + p(1 − u)). -/
theorem log_derivative_of_series_charge (u p : ℝ) (hu : 0 < u) (hp : 0 < p) (hne : 1 + p * (1 - u) ≠ 0) :
    deriv (fun u ↦ log (√u * (1 + p * (1 - u)))) u = 1 / (2 * u) - p / (1 + p * (1 - u)) := by
  have hder : HasDerivAt (fun u ↦ log (√u * (1 + p * (1 - u)))) _ u :=
    (((hasDerivAt_id' _).sqrt (by positivity)).fun_mul ((((hasDerivAt_id' _).const_sub 1).const_mul p).const_add 1)).log (by positivity)
  rw [hder.deriv]
  field_simp
  rw [Real.sq_sqrt (by positivity)]
  ring

/-- For positive u, p and b, with Q and 1 + Q/Q∗ nonzero, the derivative of ln(C_d/C_ox) with respect to u is −(Q/Q∗)/(1 + Q/Q∗) times the logarithmic derivative of the series charge, 1/(2u) − p/(1 + p(1 − u)). -/
theorem log_derivative_of_differential_capacitance (u p b : ℝ) (hu : 0 < u) (hp : 0 < p) (hb : 0 < b)
    (hne : 1 + b * √u * (1 + p * (1 - u)) ≠ 0) (hne1 : 1 + p * (1 - u) ≠ 0) :
    deriv (fun u ↦ log (1 / (1 + b * √u * (1 + p * (1 - u))))) u = (-b) * √u * (1 + p * (1 - u)) / (1 + b * √u * (1 + p * (1 - u))) * (1 / (2 * u) - p / (1 + p * (1 - u))) := by
  have hder : HasDerivAt (fun u ↦ log (1 / (1 + b * √u * (1 + p * (1 - u))))) _ u :=
    ((hasDerivAt_const _ 1).fun_div (((((hasDerivAt_id' _).sqrt (by positivity)).const_mul b).fun_mul ((((hasDerivAt_id' _).const_sub 1).const_mul p).const_add 1)).const_add 1) hne).log (by positivity)
  rw [hder.deriv]
  field_simp
  rw [Real.sq_sqrt (by positivity)]
  ring

end ChargeAndDifferentialCapacitanceOfA
